import Mathlib

/-!
# Oxygen diffusion and zero-order consumption in an epoxy moulding compound

Oxygen diffuses into a uniform epoxy moulding compound and is consumed wherever it is present, at a rate that does not depend on its concentration. The steady state is considered, with transport along x alone.

D is the diffusivity of oxygen, r the amount of oxygen consumed per volume and time, and C the dissolved concentration at an exposed surface. The position x is measured from an exposed surface into the compound. In a thick part, d is the depth at which the concentration profile reaches zero: a trial value in the first theorem, the depth of the oxidized skin in the second. L is the thickness of a sheet with both faces exposed. The expression 2DC/r is the square of the steady skin depth of a thick part.
-/

open Real

namespace OxygenDiffusionAndZeroOrderConsumption

/-- The steady profile with concentration C at the surface and zero at the trial depth d has the slope r(d² − 2DC/r)/(2Dd) at that depth. -/
theorem concentration_slope_at_trial_depth (d D C r : ℝ) (hd : 0 < d) (hD : 0 < D) (hC : 0 < C) (hr : 0 < r) :
    deriv (fun x ↦ C * (1 - x / d) - r * x * (d - x) / (2 * D)) d = r * (d ^ 2 - 2 * D * C / r) / (2 * D * d) := by
  have hder : HasDerivAt (fun x ↦ C * (1 - x / d) - r * x * (d - x) / (2 * D)) _ d :=
    ((((hasDerivAt_id' _).div_const d).const_sub 1).const_mul C).fun_sub ((((hasDerivAt_id' _).const_mul r).fun_mul ((hasDerivAt_id' _).const_sub d)).div_const (2 * D))
  rw [hder.deriv]
  field_simp
  ring

/-- For the concentration profile C(1 − x/d)² in the oxidized skin, the diffusive flux of oxygen into the compound at the surface is 2DC/d. -/
theorem surface_flux_of_skin_profile (d D C : ℝ) (hd : 0 < d) (hD : 0 < D) (hC : 0 < C) :
    (-D) * deriv (fun x ↦ C * (1 - x / d) ^ 2) 0 = 2 * D * C / d := by
  have hder : HasDerivAt (fun x ↦ C * (1 - x / d) ^ 2) _ 0 :=
    ((((hasDerivAt_id' _).div_const d).const_sub 1).fun_pow 2).const_mul C
  rw [hder.deriv]
  ring

/-- The profile C − rx(L − x)/(2D) of a sheet oxidized throughout has the mid-plane value C(1 − L²/(4δ²)), where δ² = 2DC/r is the square of the skin depth of a thick part. -/
theorem midplane_concentration_of_fully_oxidized_sheet (L D C r : ℝ) (hL : 0 < L) (hD : 0 < D) (hC : 0 < C) (hr : 0 < r) :
    C - r * (L / 2) * (L - L / 2) / (2 * D) = C * (1 - L ^ 2 / (4 * (2 * D * C / r))) := by
  field_simp
  ring

end OxygenDiffusionAndZeroOrderConsumption
